import Mathlib

/-!
# Steady base profile in a dissolving DNQ–novolac film

An exposed DNQ–novolac film dissolves in a KOH bath, its surface receding at constant speed vv. Base diffuses through the neutralised zone with constant coefficient dd. At the reaction front, immobile acid groups of number density aa each consume one base, instantly and irreversibly. With x the depth below the moving surface and c the free-base density, the flux into the film is −dd·dc/dx − vv·c.

The general steady solution is gen = AA + BB·exp(−vv·x/dd), with integration constants AA and BB. The film's profile is prof = (cs + aa)·exp(−vv·x/dd) − aa, which represents the density only between surface and front. Here cs is the free-base density just inside the surface: by local equilibrium, the partition coefficient times the bath density.

Where they occur as parameters, x, dd, vv, AA, BB, cs and aa are assumed positive. The film's profile, whose constant term −aa is negative, is treated separately.
-/

open Real

namespace SteadyBaseProfileInADissolving

/-- For the profile AA + BB·exp(−vv·x/dd) with positive AA and BB, the flux from diffusion and film motion together equals −vv·AA at every depth x > 0. -/
theorem flux_of_constant_plus_exponential_profile (x dd vv AA BB gen : ℝ) (hx : 0 < x) (hdd : 0 < dd) (hvv : 0 < vv) (hAA : 0 < AA)
    (hBB : 0 < BB) (egen : gen = AA + BB * exp ((-vv) * x / dd)) :
    (-dd) * deriv (fun x ↦ AA + BB * exp ((-vv) * x / dd)) x - vv * gen = (-vv) * AA := by
  subst egen
  have hder : HasDerivAt (fun x ↦ AA + BB * exp ((-vv) * x / dd)) _ x :=
    ((((hasDerivAt_id' _).const_mul (-vv)).div_const dd).exp.const_mul BB).const_add AA
  rw [hder.deriv]
  field_simp
  ring

/-- For the profile (cs + aa)·exp(−vv·x/dd) − aa, the flux expression −dd·dc/dx − vv·c equals vv·aa at every x > 0. This is the rate per area at which acid groups reach the front. -/
theorem flux_of_film_profile_equals_acid_arrival_rate (x dd vv cs aa prof : ℝ) (hx : 0 < x) (hdd : 0 < dd) (hvv : 0 < vv) (hcs : 0 < cs)
    (haa : 0 < aa) (eprof : prof = (cs + aa) * exp ((-vv) * x / dd) - aa) :
    (-dd) * deriv (fun x ↦ (cs + aa) * exp ((-vv) * x / dd) - aa) x - vv * prof = vv * aa := by
  subst eprof
  have hder : HasDerivAt (fun x ↦ (cs + aa) * exp ((-vv) * x / dd) - aa) _ x :=
    ((((hasDerivAt_id' _).const_mul (-vv)).div_const dd).exp.const_mul (cs + aa)).sub_const aa
  rw [hder.deriv]
  field_simp
  ring

/-- At the surface x = 0, the profile (cs + aa)·exp(−vv·x/dd) − aa takes the value cs, the free-base density on the film side. -/
theorem film_profile_meets_surface_condition (dd vv cs aa : ℝ) (hdd : 0 < dd) (hvv : 0 < vv) (hcs : 0 < cs) (haa : 0 < aa) :
    (cs + aa) * exp ((-vv) * 0 / dd) - aa = cs := by
  norm_num

end SteadyBaseProfileInADissolving
